import Mathlib

/-!
# Self-limiting tungsten growth on silicon from WF₆: decay of the thickness gap

Tungsten grows on silicon exposed to WF₆. In the model, a native oxide blocks growth until a delay t_d, when the whole surface opens at once. The thickness X then obeys dX/dt = k(1 − X/Xₘ)ⁿ with X(t_d) = 0, where k is the rate on fully open silicon, Xₘ the limiting thickness and n the closure exponent. With τ₀ = Xₘ/k, the relative gap u = 1 − X/Xₘ obeys du/dt = −uⁿ/τ₀. For n = 2 and t > t_d, integration gives the gap g = Xₘ − X = Xₘτ₀/(t − t_d + τ₀).

In the first theorem (n = 1), z is the scaled growth time (t − t_d)/τ₀. In the second (n = 2), z is the clock time t since exposure began, a is t_d and b is τ₀, so 1/(z − a + b) is g/(Xₘτ₀).
-/

open Real

namespace SelfLimitingTungstenGrowthOnSilicon

/-- For scaled growth time z > 0, the relative gap u = exp(−z) satisfies du/dz = −u, the rate law for n = 1. -/
theorem exponential_gap_satisfies_first_order_rate_law (z : ℝ) (hz : 0 < z) :
    deriv (fun z ↦ exp (-z)) z = -exp (-z) := by
  have hder : HasDerivAt (fun z ↦ exp (-z)) _ z :=
    (hasDerivAt_id' _).fun_neg.exp
  rw [hder.deriv]
  ring

/-- For positive clock time z, delay a and time scale b with z − a + b ≠ 0, the n = 2 gap expression g ∝ 1/(z − a + b) has logarithmic slope (z/g)·dg/dz = −z/(z − a + b). -/
theorem second_order_gap_log_slope_against_clock_time (z b a : ℝ) (hz : 0 < z) (hb : 0 < b) (ha : 0 < a) (hne : z - a + b ≠ 0) :
    z * (z - a + b) * deriv (fun z ↦ 1 / (z - a + b)) z = (-z) / (z - a + b) := by
  have hder : HasDerivAt (fun z ↦ 1 / (z - a + b)) _ z :=
    (hasDerivAt_const _ 1).fun_div (((hasDerivAt_id' _).sub_const a).add_const b) hne
  rw [hder.deriv]
  field_simp
  ring

end SelfLimitingTungstenGrowthOnSilicon
